import Mathlib

/-!
# Burial limit for disorder in a sputtered ZnO film

In this model a ZnO film grows at a steady speed ws. Every site arrives disordered and orders irreversibly through one thermally activated hop of rate G = ns·exp(−Es/(ks·T)), where T is the surface temperature and ks is Boltzmann's constant. The barrier Es and the attempt frequency ns are assumed independent of temperature and growth speed. The probability that an exposed site has not hopped a time t after arrival is p(t) = exp(−G·t).

A site can hop until a further layer of thickness ds covers it, which takes the time ds/ws, and is frozen afterwards. The burial temperature Tₐ is defined as the temperature at which the mean waiting time 1/G equals this exposure time. For ns·ds/ws > 1 this gives Tₐ = Es/(ks·log(ns·ds/ws)), where log is the natural logarithm and ns·ds/ws counts the attempts made before burial.
-/

open Real

namespace BurialLimitForDisorderInA

/-- For a positive hop rate G and a time t > 0, the probability p(t) = exp(−G·t) that an exposed site is still disordered satisfies dp/dt = −G·p. -/
theorem disorder_probability_satisfies_rate_equation (G t : ℝ) (hG : 0 < G) (ht : 0 < t) :
    deriv (fun t ↦ exp ((-G) * t)) t = (-G) * exp ((-G) * t) := by
  have hder : HasDerivAt (fun t ↦ exp ((-G) * t)) _ t :=
    ((hasDerivAt_id' _).const_mul (-G)).exp
  rw [hder.deriv]
  ring

/-- For positive parameters with log(ns·ds/ws) ≠ 0, the expression Tₐ = Es/(ks·log(ns·ds/ws)) for the burial temperature has the logarithmic derivative (ws/Tₐ)·∂Tₐ/∂ws = 1/log(ns·ds/ws) with respect to the growth speed ws. -/
theorem burial_temperature_log_derivative_in_growth_speed (Es ks ns ds ws : ℝ) (hEs : 0 < Es) (hks : 0 < ks) (hns : 0 < ns) (hds : 0 < ds)
    (hws : 0 < ws) (hne : Es / (ks * log (ns * ds / ws)) ≠ 0)
    (hne1 : ks * log (ns * ds / ws) ≠ 0) (hne2 : log (ns * ds / ws) ≠ 0) :
    ws * deriv (fun ws ↦ Es / (ks * log (ns * ds / ws))) ws / (Es / (ks * log (ns * ds / ws))) = 1 / log (ns * ds / ws) := by
  have hder : HasDerivAt (fun ws ↦ Es / (ks * log (ns * ds / ws))) _ ws :=
    (hasDerivAt_const _ Es).fun_div ((((hasDerivAt_const _ (ns * ds)).fun_div (hasDerivAt_id' _) (by positivity)).log (by positivity)).const_mul ks) hne1
  rw [hder.deriv]
  field_simp
  ring

end BurialLimitForDisorderInA
